import Mathlib

/-!
# Nitrogen atoms diffusing and recombining in a round silicon nitride hole

Nitrogen atoms diffuse into a round silicon nitride hole of diameter ws and depth Ls; z runs downward from the mouth. They recombine with probability ss per sidewall impact and react with probability Ss per floor impact, both small and constant. Transport is steady and collisionless, with cosine-law re-emission, impact flux n·vs/4 (density n, mean thermal speed vs) and Knudsen diffusion coefficient Ds = vs·ws/3. The depth and the penetration length lams = ws/√(3·ss) are large compared with ws.

Balancing diffusion against sidewall and floor losses gives the density divided by the floor density as f(z) = cosh((Ls − z)/lams) + b·sinh((Ls − z)/lams), where b = (Ss/4)·√(3/ss) is written bsym or bs. With p = Ls/lams, u stands for exp(p). The floor density is half the mouth density when cosh p + b·sinh p = 2.
-/

open Real

namespace NitrogenAtomsDiffusingAndRecombiningIn

/-- The ratio f(0) of mouth density to floor density equals cosh(A·√(3·ss)) + (Ss/4)·√(3/ss)·sinh(A·√(3·ss)), where A = Ls/ws is the aspect ratio. -/
theorem mouth_to_floor_density_ratio_in_terms_of_aspect_ratio (ws Ls ss Ss : ℝ) (hws : 0 < ws) (hLs : 0 < Ls) (hss : 0 < ss) (hSs : 0 < Ss) :
    cosh ((Ls - 0) / (ws / √(3 * ss))) + Ss / 4 * √(3 / ss) * sinh ((Ls - 0) / (ws / √(3 * ss))) = cosh (Ls / ws * √(3 * ss)) + Ss / 4 * √(3 / ss) * sinh (Ls / ws * √(3 * ss)) := by
  field_simp
  ring

/-- The diffusive flux through the mouth per unit floor density, −Ds·f′(0), equals (Ds/lams)·(sinh(Ls/lams) + bsym·cosh(Ls/lams)). -/
theorem diffusive_flux_at_mouth_per_floor_density (ws Ls ss Ss vs Ds bsym lams : ℝ) (hws : 0 < ws) (hLs : 0 < Ls) (hss : 0 < ss)
    (hSs : 0 < Ss) (hvs : 0 < vs) (eDs : Ds = vs * ws / 3)
    (ebsym : bsym = Ss / 4 * √(3 / ss)) (elams : lams = ws / √(3 * ss)) :
    (-Ds) * deriv (fun z ↦ cosh ((Ls - z) / (ws / √(3 * ss))) + Ss / 4 * √(3 / ss) * sinh ((Ls - z) / (ws / √(3 * ss)))) 0 = Ds / lams * (sinh (Ls / lams) + bsym * cosh (Ls / lams)) := by
  subst elams ebsym eDs
  have hder : HasDerivAt (fun z ↦ cosh ((Ls - z) / (ws / √(3 * ss))) + Ss / 4 * √(3 / ss) * sinh ((Ls - z) / (ws / √(3 * ss)))) _ 0 :=
    (((hasDerivAt_id' _).const_sub Ls).div_const (ws / √(3 * ss))).cosh.fun_add ((((hasDerivAt_id' _).const_sub Ls).div_const (ws / √(3 * ss))).sinh.const_mul (Ss / 4 * √(3 / ss)))
  rw [hder.deriv]
  ring

/-- The half-density expression cosh p + bs·sinh p − 2, written with (u + 1/u)/2 for cosh p and (u − 1/u)/2 for sinh p and multiplied by 2u, equals the quadratic (1 + bs)·u² − 4u + (1 − bs). -/
theorem half_density_expression_as_quadratic (bs u : ℝ) (hbs : 0 < bs) (hu : 0 < u) :
    2 * u * ((u + 1 / u) / 2 + bs * (u - 1 / u) / 2 - 2) = (1 + bs) * u ^ 2 - 4 * u + (1 - bs) := by
  field_simp
  ring

/-- The half-density quadratic (1 + bs)·u² − 4u + (1 − bs) takes the value −2 at u = 1. -/
theorem half_density_quadratic_at_one_eq_neg_two (bs : ℝ) (hbs : 0 < bs) :
    (1 + bs) * 1 ^ 2 - 4 * 1 + (1 - bs) = -2 := by
  ring

end NitrogenAtomsDiffusingAndRecombiningIn
